import Mathlib

/-!
# Hydrogen atom flux from a hot wire: pressure dependence and pressure calibration

A hot wire in H₂ at pressure p emits H atoms. Assume a uniform surface in a steady state, coverage θ ≪ 1, rate constants independent of p and θ, and no return of emitted atoms. Per unit area and time, k_a·p molecules adsorb dissociatively, k_r·θ² molecules desorb by recombination, and k_d·θ atoms desorb singly. Balancing atoms gives the atom flux J = k_d·θ as

J = 2·Av·p/(1 + w), with w = √(1 + 4p/Pv).

This formula is taken as given. Av = 2k_a is the coefficient of the low-pressure law J ≈ Av·p. Pv = k_d²/(4k_a·k_r) is the crossover pressure, where the first-order and half-order asymptotes meet. The symbol lam is a common calibration factor multiplying all pressures. The quantities p, Av, Pv and lam are positive.
-/

open Real

namespace HydrogenAtomFluxFromAHot

/-- The square root w = √(1 + 4p/Pv) in the flux formula satisfies p·dw/dp = (4p/Pv)/(2w). -/
theorem log_pressure_derivative_of_flux_square_root (p Pv : ℝ) (hp : 0 < p) (hPv : 0 < Pv) :
    p * deriv (fun p ↦ √(1 + 4 * p / Pv)) p = 4 * p / Pv / (2 * √(1 + 4 * p / Pv)) := by
  have hder : HasDerivAt (fun p ↦ √(1 + 4 * p / Pv)) _ p :=
    ((((hasDerivAt_id' _).const_mul 4).div_const Pv).const_add 1).sqrt (by positivity)
  rw [hder.deriv]
  ring

/-- Multiplying the pressure p and the crossover pressure Pv by the same factor lam, and dividing the coefficient Av by lam, leaves the atom flux J unchanged. -/
theorem flux_invariant_under_pressure_rescaling (p Av Pv lam : ℝ) (hp : 0 < p) (hAv : 0 < Av) (hPv : 0 < Pv) (hlam : 0 < lam) :
    2 * (Av / lam) * (lam * p) / (1 + √(1 + 4 * lam * p / (lam * Pv))) = 2 * Av * p / (1 + √(1 + 4 * p / Pv)) := by
  field_simp

end HydrogenAtomFluxFromAHot
